import Mathlib

/-!
# Thermal strain and free-edge conditions in an elastic ribbon

A thin, linearly elastic ribbon with free edges at y = ±c has a temperature depending only on the axial coordinate x.

For a linear profile, the temperature exceeds the stress-free reference by th + gr·x, with gradient gr; am is the linear expansion coefficient. The axial and transverse displacements are u = am·(th·x + gr·(x² − y²)/2) and v = am·(th + gr·x)·y.

For an exponential profile with decay length ℓ, the stress function is proportional to exp(−x/ℓ)·g(y), where y now means the transverse coordinate divided by c. Here g(y) = (−1 + (s·sinh s·cosh(r·y) − r·sinh r·cosh(s·y))/Δ)/(r²s²), with Δ = s·sinh s·cosh r − r·sinh r·cosh s. The parameters r and s stand for characteristic roots of the equation for g, with r·s = (c/ℓ)²; complex conjugates in the derivation, they are taken real here. Free edges require g = g′ = 0 at y = ±1.
-/

open Real

namespace ThermalStrainAndFreeEdgeConditions

/-- For the linear temperature profile, with x, y, am, th and gr positive, the transverse strain ∂v/∂y equals the thermal strain am·(th + gr·x). -/
theorem linear_profile_transverse_strain_eq_thermal_strain (x y am th gr : ℝ) (hx : 0 < x) (hy : 0 < y) (ham : 0 < am) (hth : 0 < th) (hgr : 0 < gr) :
    deriv (fun y ↦ am * (th + gr * x) * y) y = am * (th + gr * x) := by
  have hder : HasDerivAt (fun y ↦ am * (th + gr * x) * y) _ y :=
    (hasDerivAt_id' _).const_mul (am * (th + gr * x))
  rw [hder.deriv]
  ring

/-- For the linear temperature profile, with x, y, am, th and gr positive, the engineering shear strain ∂u/∂y + ∂v/∂x is zero. -/
theorem linear_profile_shear_strain_eq_zero (x y am th gr : ℝ) (hx : 0 < x) (hy : 0 < y) (ham : 0 < am) (hth : 0 < th) (hgr : 0 < gr) :
    deriv (fun y ↦ am * (th * x + gr * (x ^ 2 - y ^ 2) / 2)) y + deriv (fun x ↦ am * (th + gr * x) * y) x = 0 := by
  have hder1 : HasDerivAt (fun y ↦ am * (th * x + gr * (x ^ 2 - y ^ 2) / 2)) _ y :=
    ((((((hasDerivAt_id' _).fun_pow 2).const_sub (x ^ 2)).const_mul gr).div_const 2).const_add (th * x)).const_mul am
  have hder2 : HasDerivAt (fun x ↦ am * (th + gr * x) * y) _ x :=
    ((((hasDerivAt_id' _).const_mul gr).const_add th).const_mul am).mul_const y
  rw [hder1.deriv, hder2.deriv]
  ring

/-- For positive real r and s with Δ ≠ 0, the transverse profile g of the stress function is zero at the edge y = 1. -/
theorem stress_function_profile_vanishes_at_edge (r s : ℝ) (hr : 0 < r) (hs : 0 < s) (hne : s * sinh s * cosh r - r * sinh r * cosh s ≠ 0) :
    ((-1) + (s * sinh s * cosh (r * 1) - r * sinh r * cosh (s * 1)) / (s * sinh s * cosh r - r * sinh r * cosh s)) / (r ^ 2 * s ^ 2) = 0 := by
  field_simp
  ring

/-- For positive real r and s with Δ ≠ 0, the derivative of g with respect to the scaled transverse coordinate y is zero at the edge y = 1. -/
theorem stress_function_profile_slope_vanishes_at_edge (r s : ℝ) (hr : 0 < r) (hs : 0 < s) (hne : s * sinh s * cosh r - r * sinh r * cosh s ≠ 0) :
    deriv (fun y ↦ ((-1) + (s * sinh s * cosh (r * y) - r * sinh r * cosh (s * y)) / (s * sinh s * cosh r - r * sinh r * cosh s)) / (r ^ 2 * s ^ 2)) 1 = 0 := by
  have hder : HasDerivAt (fun y ↦ ((-1) + (s * sinh s * cosh (r * y) - r * sinh r * cosh (s * y)) / (s * sinh s * cosh r - r * sinh r * cosh s)) / (r ^ 2 * s ^ 2)) _ 1 :=
    ((((((hasDerivAt_id' _).const_mul r).cosh.const_mul (s * sinh s)).fun_sub (((hasDerivAt_id' _).const_mul s).cosh.const_mul (r * sinh r))).div_const (s * sinh s * cosh r - r * sinh r * cosh s)).const_add (-1)).div_const (r ^ 2 * s ^ 2)
  rw [hder.deriv]
  ring

end ThermalStrainAndFreeEdgeConditions
